import Mathlib

/-!
# Conductivity of pure water in equilibrium with carbon dioxide

Ultrapure water is in equilibrium with air at fixed temperature. CO₂ is the only solute that forms ions, carbonate is neglected, and the solution is ideal and dilute. The symbol a stands for K₁·K_H·p, where K₁ is the first dissociation constant of dissolved CO₂, K_H the Henry constant (dissolved concentration divided by partial pressure) and p the CO₂ partial pressure. The symbol w is the ion product of water, and lh, lb and lo are the constant molar conductivities of H⁺, HCO₃⁻ and OH⁻. All five are positive. The two equilibria and electroneutrality give the concentrations [H⁺] = √(w + a), [HCO₃⁻] = a/√(w + a) and [OH⁻] = w/√(w + a), which are taken as given here. The conductivity is the sum of concentration times molar conductivity over these three ions.
-/

open Real

namespace ConductivityOfPureWaterInEquilibrium

/-- The contributions of H⁺, HCO₃⁻ and OH⁻ to the conductivity add up to ((lh + lb)·a + (lh + lo)·w)/√(a + w). -/
theorem sum_of_ion_conductivities_as_single_fraction (a w lh lb lo : ℝ) (ha : 0 < a) (hw : 0 < w) (hlh : 0 < lh) (hlb : 0 < lb) (hlo : 0 < lo) :
    lh * √(w + a) + lb * a / √(w + a) + lo * w / √(w + a) = ((lh + lb) * a + (lh + lo) * w) / √(a + w) := by
  field_simp
  rw [Real.sq_sqrt (by positivity)]
  ring

/-- The derivative of the conductivity ((lh + lb)·a + (lh + lo)·w)/√(a + w) with respect to a = K₁·K_H·p, at fixed w and molar conductivities, is ((lh + lb)·a + (lh + 2·lb − lo)·w)/(2·(√(a + w))³). -/
theorem derivative_of_conductivity_wrt_scaled_co2_pressure (a w lh lb lo : ℝ) (ha : 0 < a) (hw : 0 < w) (hlh : 0 < lh) (hlb : 0 < lb) (hlo : 0 < lo) :
    deriv (fun a ↦ ((lh + lb) * a + (lh + lo) * w) / √(a + w)) a = ((lh + lb) * a + (lh + 2 * lb - lo) * w) / (2 * (√(a + w)) ^ 3) := by
  have hder : HasDerivAt (fun a ↦ ((lh + lb) * a + (lh + lo) * w) / √(a + w)) _ a :=
    (((hasDerivAt_id' _).const_mul (lh + lb)).add_const ((lh + lo) * w)).fun_div (((hasDerivAt_id' _).add_const w).sqrt (by positivity)) (by positivity)
  rw [hder.deriv]
  field_simp
  rw [Real.sq_sqrt (by positivity)]
  ring

end ConductivityOfPureWaterInEquilibrium
